import Mathlib

/-!
# Meniscus between a shaping die and a ribbon

A wide ribbon is pulled vertically from static melt on top of a die. The meniscus is pinned at the die edge, and the suction in the melt is ρgz at height z above the flat reservoir level (density ρ, surface tension γ). The one-arc model replaces this suction by its value at mid-height of the meniscus.

Hs is the height of the die top above the reservoir level, hs the height of the meniscus above the die top, and qs the angle of the meniscus from the horizontal at the die edge. Ls has two meanings. In the theorem on slopes it is the length √(γ/(ρg)). In the theorem on the derivative it is 2(γ/(ρg))(cos qs − sin α), where α is the inward lean of the melt surface from the vertical at the ribbon, and the meniscus height is √(Hs² + Ls) − Hs.
-/

open Real

namespace MeniscusBetweenAShapingDieAnd

/-- At height z, the cosine of the slope angle of the continuously curved meniscus minus that of the single arc is (z − Hs)(Hs + hs − z)/(2Ls²). -/
theorem cos_slope_continuous_sub_one_arc (z Hs hs qs Ls : ℝ) (hz : 0 < z) (hHs : 0 < Hs) (hhs : 0 < hs) (hqs : 0 < qs)
    (hLs : 0 < Ls) :
    cos qs - (z ^ 2 - Hs ^ 2) / (2 * Ls ^ 2) - (cos qs - (z - Hs) * (Hs + hs / 2) / Ls ^ 2) = (z - Hs) * (Hs + hs - z) / (2 * Ls ^ 2) := by
  ring

/-- At fixed end slopes and material constants, the derivative of the meniscus height with respect to the die-top height Hs is minus the meniscus height divided by √(Hs² + Ls), the height of the meniscus's upper end above the reservoir level. -/
theorem deriv_meniscus_height_wrt_die_top_height (Hs Ls : ℝ) (hHs : 0 < Hs) (hLs : 0 < Ls) :
    deriv (fun Hs ↦ √(Hs ^ 2 + Ls) - Hs) Hs = (-(√(Hs ^ 2 + Ls) - Hs)) / √(Hs ^ 2 + Ls) := by
  have hder : HasDerivAt (fun Hs ↦ √(Hs ^ 2 + Ls) - Hs) _ Hs :=
    ((((hasDerivAt_id' _).fun_pow 2).add_const Ls).sqrt (by positivity)).fun_sub (hasDerivAt_id' _)
  rw [hder.deriv]
  field_simp
  ring

end MeniscusBetweenAShapingDieAnd
